import Mathlib

/-!
# Algebra for a bound on diffusion through grain boundaries

A dilute solute diffuses steadily through a statistically isotropic polycrystal whose boundaries are more permeable than its grains. The potential u is continuous, and the flux is −(permeability)·∇u.

In the first theorem, K is the grain permeability, K + m the boundary permeability, and ef and p are components of ∇u and of an auxiliary polarisation along the same axis. In the second, K is the boundary permeability, and G and q are real Fourier amplitudes, along the wavevector, of the trial gradient and the polarisation.

g is the boundary volume fraction and r the grain permeability divided by the boundary permeability. The upper bound on the excess of the effective permeability over the grain permeability, divided by the same excess for slabs parallel to the flux, is (2 + r)/(3 − g(1 − r)).

For centred cubic grains in cubic cells, x is the boundary width divided by the cell edge.
-/

open Real

namespace AlgebraForABoundOnDiffusion

/-- In a grain, the quadratic form K ef² equals the form with the boundary permeability, (K + m) ef², plus the polarisation terms 2 p ef + p²/m, minus (m ef + p)²/m. -/
theorem grain_quadratic_form_from_boundary_permeability (K m p ef : ℝ) (hK : 0 < K) (hm : 0 < m) (hp : 0 < p) (hef : 0 < ef) :
    (K + m) * ef ^ 2 + 2 * p * ef + p ^ 2 / m - (m * ef + p) ^ 2 / m = K * ef ^ 2 := by
  field_simp
  ring

/-- The terms K G² + 2 q G for one Fourier amplitude of the trial gradient equal K times the square of G + q/K, minus q²/K. -/
theorem trial_gradient_amplitude_complete_square (K q G : ℝ) (hK : 0 < K) (hq : 0 < q) (hG : 0 < G) :
    K * G ^ 2 + 2 * q * G = K * (G + q / K) ^ 2 - q ^ 2 / K := by
  field_simp
  ring

/-- In the ratio (2 + r)/(3 − g(1 − r)) of the upper bound on the excess permeability to the excess for parallel slabs, the denominator minus the numerator equals (1 − g)(1 − r). -/
theorem bound_to_slab_excess_ratio_denominator_sub_numerator (g r : ℝ) (hg : 0 < g) (hr : 0 < r) :
    3 - g * (1 - r) - (2 + r) = (1 - g) * (1 - r) := by
  ring

/-- For the cubic grains, the area fraction of columns along a cube edge that lie wholly in boundaries, minus two thirds of the boundary volume fraction, equals x² − 2x³/3. -/
theorem boundary_column_fraction_sub_two_thirds_volume_fraction (x : ℝ) (hx : 0 < x) :
    1 - (1 - x) ^ 2 - 2 * (1 - (1 - x) ^ 3) / 3 = x ^ 2 - 2 * x ^ 3 / 3 := by
  ring

end AlgebraForABoundOnDiffusion
